import Mathlib

/-!
# Yield of a planar die and of an untested stack under clustered defects

A planar die is compared with a stack of n equal tiers of the same total silicon area. Both have on average λ killer defects per device, and a device works only if it has none. The local defect density varies by a gamma-distributed random factor of mean 1 and variance 1/α. This factor is constant over the area of a planar die and independent between the tiers of a stack. Tiers are not tested before bonding, and bonding is flawless. The planar yield is then (1 + x)^(−α) and the stack yield (1 + x/n)^(−nα), where x = λ/α. The number of tiers n is treated as a continuous positive variable, and u stands for x/n.
-/

open Real

namespace YieldOfAPlanarDieAnd

/-- For two tiers, the ratio of stack yield to planar yield, raised to the power 1/α, is (1 + x)/(1 + x/2)². This equals 1/(1 + x²/(4(1 + x))). -/
theorem two_tier_yield_ratio_root_eq (x : ℝ) (hx : 0 < x) :
    (1 + x) / (1 + x / 2) ^ 2 = 1 / (1 + x ^ 2 / (4 * (1 + x))) := by
  field_simp
  ring

/-- The derivative of x²/(1 + x) with respect to x is x(2 + x)/(1 + x)² for x > 0. The function differentiated is four times the fraction x²/(4(1 + x)) in the two-tier yield ratio. -/
theorem deriv_sq_div_one_add (x : ℝ) (hx : 0 < x) :
    deriv (fun x ↦ x ^ 2 / (1 + x)) x = x * (2 + x) / (1 + x) ^ 2 := by
  have hder : HasDerivAt (fun x ↦ x ^ 2 / (1 + x)) _ x :=
    ((hasDerivAt_id' _).fun_pow 2).fun_div ((hasDerivAt_id' _).const_add 1) (by positivity)
  rw [hder.deriv]
  ring

/-- The quantity n ln(1 + x/n) is the negative logarithm of the stack yield divided by α. Its derivative with respect to the number of tiers n, at fixed x, is ln(1 + x/n) − (x/n)/(1 + x/n). -/
theorem deriv_neg_log_stack_yield_div_alpha_wrt_tiers (x n : ℝ) (hx : 0 < x) (hn : 0 < n) :
    deriv (fun n ↦ n * log (1 + x / n)) n = log (1 + x / n) - x / n / (1 + x / n) := by
  have hder : HasDerivAt (fun n ↦ n * log (1 + x / n)) _ n :=
    (hasDerivAt_id' _).fun_mul ((((hasDerivAt_const _ x).fun_div (hasDerivAt_id' _) (by positivity)).const_add 1).log (by positivity))
  rw [hder.deriv]
  field_simp
  ring

/-- Written with u = x/n, the derivative with respect to the number of tiers is ln(1 + u) − u/(1 + u). Its own derivative with respect to u is u/(1 + u)² for u > 0. -/
theorem deriv_tier_number_slope_wrt_u (u : ℝ) (hu : 0 < u) :
    deriv (fun u ↦ log (1 + u) - u / (1 + u)) u = u / (1 + u) ^ 2 := by
  have hder : HasDerivAt (fun u ↦ log (1 + u) - u / (1 + u)) _ u :=
    (((hasDerivAt_id' _).const_add 1).log (by positivity)).fun_sub ((hasDerivAt_id' _).fun_div ((hasDerivAt_id' _).const_add 1) (by positivity))
  rw [hder.deriv]
  field_simp
  ring

end YieldOfAPlanarDieAnd
